import Mathlib

/-!
# Proton and metal binding on independent oxide surface sites

Protons and metal ions M²⁺ adsorb at equilibrium on independent, identical oxide sites, without electrostatic interaction between sites. Relative to SOH, the species have the weights k1·ah (SOH₂⁺), k2/ah (SO⁻), ka·am/ah (SOM⁺) and kb·am/ah² (SOMOH), where ah and am are the activities of H⁺ and free M²⁺ and k1, k2, ka, kb are constants. z0 is the sum of the weights without metal, zf the sum of all weights. th is the fraction of sites with metal; t is this fraction when prescribed, and amt the metal activity that sustains it. Net protons are counted from SOH: q0 is their mean number on a metal-free site, nu the mean number lost by a site with metal. u is the natural logarithm of the proton activity at the surface, and zu and qu are z0 and q0 at that activity.
-/

open Real

namespace ProtonAndMetalBindingOnIndependent

/-- At constant metal activity, the derivative of ln zf with respect to ln ah is (1 − th)·q0 − th·nu, the mean net number of protons per site. -/
theorem net_protons_per_site_from_log_weight_sum (ah am k1 k2 ka kb nu z0 q0 zf th : ℝ) (hah : 0 < ah) (ham : 0 < am) (hk1 : 0 < k1)
    (hk2 : 0 < k2) (hka : 0 < ka) (hkb : 0 < kb)
    (enu : nu = (ka * ah + 2 * kb) / (ka * ah + kb)) (ez0 : z0 = 1 + k1 * ah + k2 / ah)
    (eq0 : q0 = (k1 * ah - k2 / ah) / z0) (ezf : zf = z0 + am * (ka / ah + kb / ah ^ 2))
    (eth : th = am * (ka / ah + kb / ah ^ 2) / zf) :
    ah * deriv (fun ah ↦ log (1 + k1 * ah + k2 / ah + am * (ka / ah + kb / ah ^ 2))) ah = (1 - th) * q0 - th * nu := by
  subst eth ezf eq0 ez0 enu
  have hder : HasDerivAt (fun ah ↦ log (1 + k1 * ah + k2 / ah + am * (ka / ah + kb / ah ^ 2))) _ ah :=
    (((((hasDerivAt_id' _).const_mul k1).const_add 1).fun_add ((hasDerivAt_const _ k2).fun_div (hasDerivAt_id' _) (by positivity))).fun_add ((((hasDerivAt_const _ ka).fun_div (hasDerivAt_id' _) (by positivity)).fun_add ((hasDerivAt_const _ kb).fun_div ((hasDerivAt_id' _).fun_pow 2) (by positivity))).const_mul am)).log (by positivity)
  rw [hder.deriv]
  field_simp
  ring

/-- At constant metal coverage, the derivative of the logarithm of the metal activity with respect to the logarithm of the proton activity is q0 + nu. -/
theorem metal_activity_log_slope_at_fixed_coverage (ah t k1 k2 ka kb z0 amt nu q0 : ℝ) (hah : 0 < ah) (ht : 0 < t) (hk1 : 0 < k1)
    (hk2 : 0 < k2) (hka : 0 < ka) (hkb : 0 < kb) (hne : 1 - t ≠ 0) (hne1 : amt ≠ 0)
    (ez0 : z0 = 1 + k1 * ah + k2 / ah)
    (eamt : amt = t / (1 - t) * z0 / (ka / ah + kb / ah ^ 2))
    (enu : nu = (ka * ah + 2 * kb) / (ka * ah + kb)) (eq0 : q0 = (k1 * ah - k2 / ah) / z0) :
    ah * deriv (fun ah ↦ t / (1 - t) * (1 + k1 * ah + k2 / ah) / (ka / ah + kb / ah ^ 2)) ah / amt = q0 + nu := by
  subst eq0 enu eamt ez0
  have hder : HasDerivAt (fun ah ↦ t / (1 - t) * (1 + k1 * ah + k2 / ah) / (ka / ah + kb / ah ^ 2)) _ ah :=
    (((((hasDerivAt_id' _).const_mul k1).const_add 1).fun_add ((hasDerivAt_const _ k2).fun_div (hasDerivAt_id' _) (by positivity))).const_mul (t / (1 - t))).fun_div (((hasDerivAt_const _ ka).fun_div (hasDerivAt_id' _) (by positivity)).fun_add ((hasDerivAt_const _ kb).fun_div ((hasDerivAt_id' _).fun_pow 2) (by positivity))) (by positivity)
  rw [hder.deriv]
  field_simp
  ring

/-- At constant metal activity, the slope of the logarithm of the metal coverage against pH is (1 − th)·(q0 + nu), with both logarithms decimal. -/
theorem adsorption_edge_slope_at_fixed_metal_activity (ah am k1 k2 ka kb nu z0 q0 zf th : ℝ) (hah : 0 < ah) (ham : 0 < am) (hk1 : 0 < k1)
    (hk2 : 0 < k2) (hka : 0 < ka) (hkb : 0 < kb)
    (enu : nu = (ka * ah + 2 * kb) / (ka * ah + kb)) (ez0 : z0 = 1 + k1 * ah + k2 / ah)
    (eq0 : q0 = (k1 * ah - k2 / ah) / z0) (ezf : zf = z0 + am * (ka / ah + kb / ah ^ 2))
    (eth : th = am * (ka / ah + kb / ah ^ 2) / zf) :
    (-ah) * deriv (fun ah ↦ am * (ka / ah + kb / ah ^ 2) / (1 + k1 * ah + k2 / ah + am * (ka / ah + kb / ah ^ 2))) ah / th = (1 - th) * (q0 + nu) := by
  subst eth ezf eq0 ez0 enu
  have hder : HasDerivAt (fun ah ↦ am * (ka / ah + kb / ah ^ 2) / (1 + k1 * ah + k2 / ah + am * (ka / ah + kb / ah ^ 2))) _ ah :=
    ((((hasDerivAt_const _ ka).fun_div (hasDerivAt_id' _) (by positivity)).fun_add ((hasDerivAt_const _ kb).fun_div ((hasDerivAt_id' _).fun_pow 2) (by positivity))).const_mul am).fun_div (((((hasDerivAt_id' _).const_mul k1).const_add 1).fun_add ((hasDerivAt_const _ k2).fun_div (hasDerivAt_id' _) (by positivity))).fun_add ((((hasDerivAt_const _ ka).fun_div (hasDerivAt_id' _) (by positivity)).fun_add ((hasDerivAt_const _ kb).fun_div ((hasDerivAt_id' _).fun_pow 2) (by positivity))).const_mul am)) (by positivity)
  rw [hder.deriv]
  field_simp
  ring

/-- For u > 0, the derivative with respect to u of the mean net proton number on a metal-free site equals the variance of that number, written as its mean square minus the square of its mean. -/
theorem mean_proton_number_derivative_eq_variance (k1 k2 u zu qu : ℝ) (hk1 : 0 < k1) (hk2 : 0 < k2) (hu : 0 < u)
    (ezu : zu = 1 + k1 * exp u + k2 * exp (-u))
    (equ : qu = (k1 * exp u - k2 * exp (-u)) / zu) :
    deriv (fun u ↦ (k1 * exp u - k2 * exp (-u)) / (1 + k1 * exp u + k2 * exp (-u))) u = (k1 * exp u + k2 * exp (-u)) / zu - qu ^ 2 := by
  subst equ ezu
  have hder : HasDerivAt (fun u ↦ (k1 * exp u - k2 * exp (-u)) / (1 + k1 * exp u + k2 * exp (-u))) _ u :=
    (((hasDerivAt_id' _).exp.const_mul k1).fun_sub ((hasDerivAt_id' _).fun_neg.exp.const_mul k2)).fun_div ((((hasDerivAt_id' _).exp.const_mul k1).const_add 1).fun_add ((hasDerivAt_id' _).fun_neg.exp.const_mul k2)) (by positivity)
  rw [hder.deriv]
  field_simp
  ring

end ProtonAndMetalBindingOnIndependent
